import Mathlib

/-!
# Covalent and ionic parts of the Jones-zone gap in zincblende crystals

Independent valence electrons without spin–orbit coupling move in a local zincblende pseudopotential with cube edge a. The energy unit is d = (ħ²/2m)(2π/a)², with m the free electron mass. The symmetric and antisymmetric {111} form factors, v and u, are half the sum and half the difference of the two atomic form factors, normalised to the volume per atom; w is the symmetric {220} form factor. Energies are taken to second order, with v/d and u/d of first order and other form factors over d of second order.

At the centre of a Jones-zone face, opposite plane waves have the coupling Mc = w + (v² + u²)/d. When Mc exceeds the modulus of the {200} coupling, the two gaps above the fourfold shell's lowest doublet have the mean 2Mc. Ec = 2(w + v²/d), assumed positive, is the covalent gap, obtained for identical atoms.
-/

open Real

namespace CovalentAndIonicPartsOfThe

/-- For d > 0 and the coupling Mc = w + (v² + u²)/d, the mean gap 2Mc equals the covalent gap 2(w + v²/d) plus 2u²/d. -/
theorem mean_gap_eq_covalent_gap_add_antisymmetric_term (v u w d Mc : ℝ) (hd : 0 < d) (eMc : Mc = w + (v ^ 2 + u ^ 2) / d) :
    2 * Mc = 2 * (w + v ^ 2 / d) + 2 * u ^ 2 / d := by
  subst eMc
  ring

/-- For d > 0 and Ec > 0, the square of the mean gap Ec + 2u²/d minus the square of the covalent gap Ec, which defines the squared ionic gap, equals (4·Ec·u²/d)·(1 + u²/(Ec·d)). -/
theorem mean_gap_sq_sub_covalent_gap_sq (u d Ec : ℝ) (hd : 0 < d) (hEc : 0 < Ec) :
    (Ec + 2 * u ^ 2 / d) ^ 2 - Ec ^ 2 = 4 * Ec * u ^ 2 / d * (1 + u ^ 2 / (Ec * d)) := by
  field_simp
  ring

end CovalentAndIonicPartsOfThe
